import Mathlib

/-!
# Charge loss in a one-transistor DRAM cell: node equations and critical charge

A DRAM cell with storage capacitance ks shares its charge with a floating bitline of capacitance kb through an access transistor, modelled as a constant conductance g. Both capacitances are constant.

A short strike removes the positive charge q from the bitline while the transistor conducts. At the time t after the strike, fs and fb are the changes in the storage-node and bitline potentials caused by this loss, relative to the course without a strike. The time constant of equalisation is tau = ks·kb/(g·(ks + kb)).

For the critical charge, the cell stores the supply voltage v, the bitline is precharged to v/2, and w is the bitline signal that the sense amplifier requires. The largest loss without a misread, with cell and bitline equalised at latching, is then ks·v/2 − (ks + kb)·w.
-/

open Real

namespace ChargeLossInAOneTransistor

/-- The given potential changes after a charge loss from the bitline satisfy the storage-node equation: ks times the time derivative of fs equals −g·(fs − fb). -/
theorem storage_node_equation_after_bitline_loss (ks kb g q t tau fb fs : ℝ) (hks : 0 < ks) (hkb : 0 < kb) (hg : 0 < g) (hq : 0 < q)
    (ht : 0 < t) (etau : tau = ks * kb / (g * (ks + kb)))
    (efb : fb = (-q) / (ks + kb) * (1 + ks / kb * exp ((-t) / tau)))
    (efs : fs = (-q) / (ks + kb) * (1 - exp ((-t) / tau))) :
    ks * deriv (fun t ↦ (-q) / (ks + kb) * (1 - exp ((-t) / (ks * kb / (g * (ks + kb)))))) t = (-g) * (fs - fb) := by
  subst efs efb etau
  have hder : HasDerivAt (fun t ↦ (-q) / (ks + kb) * (1 - exp ((-t) / (ks * kb / (g * (ks + kb)))))) _ t :=
    (((hasDerivAt_id' _).fun_neg.div_const (ks * kb / (g * (ks + kb)))).exp.const_sub 1).const_mul ((-q) / (ks + kb))
  rw [hder.deriv]
  field_simp
  ring

/-- The same potential changes satisfy the bitline equation: kb times the time derivative of fb equals g·(fs − fb). -/
theorem bitline_node_equation_after_bitline_loss (ks kb g q t tau fb fs : ℝ) (hks : 0 < ks) (hkb : 0 < kb) (hg : 0 < g) (hq : 0 < q)
    (ht : 0 < t) (etau : tau = ks * kb / (g * (ks + kb)))
    (efb : fb = (-q) / (ks + kb) * (1 + ks / kb * exp ((-t) / tau)))
    (efs : fs = (-q) / (ks + kb) * (1 - exp ((-t) / tau))) :
    kb * deriv (fun t ↦ (-q) / (ks + kb) * (1 + ks / kb * exp ((-t) / (ks * kb / (g * (ks + kb)))))) t = g * (fs - fb) := by
  subst efs efb etau
  have hder : HasDerivAt (fun t ↦ (-q) / (ks + kb) * (1 + ks / kb * exp ((-t) / (ks * kb / (g * (ks + kb)))))) _ t :=
    ((((hasDerivAt_id' _).fun_neg.div_const (ks * kb / (g * (ks + kb)))).exp.const_mul (ks / kb)).const_add 1).const_mul ((-q) / (ks + kb))
  rw [hder.deriv]
  field_simp
  ring

/-- The derivative of the critical charge with respect to the storage capacitance ks, at fixed kb, v and w, is v/2 − w. -/
theorem deriv_critical_charge_storage_capacitance (ks kb v w : ℝ) (hks : 0 < ks) (hkb : 0 < kb) (hv : 0 < v) (hw : 0 < w) :
    deriv (fun ks ↦ ks * v / 2 - (ks + kb) * w) ks = v / 2 - w := by
  have hder : HasDerivAt (fun ks ↦ ks * v / 2 - (ks + kb) * w) _ ks :=
    (((hasDerivAt_id' _).mul_const v).div_const 2).fun_sub (((hasDerivAt_id' _).add_const kb).mul_const w)
  rw [hder.deriv]
  ring

/-- The derivative of the critical charge with respect to the bitline capacitance kb, at fixed ks, v and w, is −w. -/
theorem deriv_critical_charge_bitline_capacitance (ks kb v w : ℝ) (hks : 0 < ks) (hkb : 0 < kb) (hv : 0 < v) (hw : 0 < w) :
    deriv (fun kb ↦ ks * v / 2 - (ks + kb) * w) kb = -w := by
  have hder : HasDerivAt (fun kb ↦ ks * v / 2 - (ks + kb) * w) _ kb :=
    (((hasDerivAt_id' _).const_add ks).mul_const w).const_sub (ks * v / 2)
  rw [hder.deriv]
  ring

end ChargeLossInAOneTransistor
